import Mathlib

/-!
# Mass dependence of the equilibrium moment of inertia of a linear triatomic molecule

A linear molecule such as O–C–S is modelled as three point masses m1, m2, m3, in this order along the axis. The equilibrium bond lengths are a (atoms 1–2) and b (atoms 2–3), and isotopic substitution leaves them unchanged. All masses and lengths are positive. M3 = m1 + m2 + m3 is the total mass, and Xsym = (m2·a + m3·(a + b))/M3 is the distance from atom 1 to the centre of mass. Measured from the centre of mass, the atoms have the coordinates −Xsym, a − Xsym and a + b − Xsym. The equilibrium moment of inertia about a perpendicular axis through the centre of mass is taken in the form Isym = (m1·m2·a² + m2·m3·b² + m1·m3·(a + b)²)/M3. The symbol d is a positive mass added to atom 1; M3, Xsym and Isym refer to the unsubstituted parent molecule.
-/

open Real

namespace MassDependenceOfTheEquilibriumMoment

/-- The derivative of the equilibrium moment of inertia with respect to m1 equals Xsym², the squared distance of atom 1 from the centre of mass. -/
theorem inertia_deriv_first_mass_eq_coordinate_sq (m1 m2 m3 a b M3 Xsym : ℝ) (hm1 : 0 < m1) (hm2 : 0 < m2) (hm3 : 0 < m3) (ha : 0 < a)
    (hb : 0 < b) (eM3 : M3 = m1 + m2 + m3) (eXsym : Xsym = (m2 * a + m3 * (a + b)) / M3) :
    deriv (fun m1 ↦ (m1 * m2 * a ^ 2 + m2 * m3 * b ^ 2 + m1 * m3 * (a + b) ^ 2) / (m1 + m2 + m3)) m1 = Xsym ^ 2 := by
  subst eXsym eM3
  have hder : HasDerivAt (fun m1 ↦ (m1 * m2 * a ^ 2 + m2 * m3 * b ^ 2 + m1 * m3 * (a + b) ^ 2) / (m1 + m2 + m3)) _ m1 :=
    (((((hasDerivAt_id' _).mul_const m2).mul_const (a ^ 2)).add_const (m2 * m3 * b ^ 2)).fun_add (((hasDerivAt_id' _).mul_const m3).mul_const ((a + b) ^ 2))).fun_div (((hasDerivAt_id' _).add_const m2).add_const m3) (by positivity)
  rw [hder.deriv]
  field_simp
  ring

/-- The derivative of the equilibrium moment of inertia with respect to m2 equals (a − Xsym)², the squared distance of the middle atom from the centre of mass. -/
theorem inertia_deriv_middle_mass_eq_coordinate_sq (m1 m2 m3 a b M3 Xsym : ℝ) (hm1 : 0 < m1) (hm2 : 0 < m2) (hm3 : 0 < m3) (ha : 0 < a)
    (hb : 0 < b) (eM3 : M3 = m1 + m2 + m3) (eXsym : Xsym = (m2 * a + m3 * (a + b)) / M3) :
    deriv (fun m2 ↦ (m1 * m2 * a ^ 2 + m2 * m3 * b ^ 2 + m1 * m3 * (a + b) ^ 2) / (m1 + m2 + m3)) m2 = (a - Xsym) ^ 2 := by
  subst eXsym eM3
  have hder : HasDerivAt (fun m2 ↦ (m1 * m2 * a ^ 2 + m2 * m3 * b ^ 2 + m1 * m3 * (a + b) ^ 2) / (m1 + m2 + m3)) _ m2 :=
    (((((hasDerivAt_id' _).const_mul m1).mul_const (a ^ 2)).fun_add (((hasDerivAt_id' _).mul_const m3).mul_const (b ^ 2))).add_const (m1 * m3 * (a + b) ^ 2)).fun_div (((hasDerivAt_id' _).const_add m1).add_const m3) (by positivity)
  rw [hder.deriv]
  field_simp
  ring

/-- The derivative of the equilibrium moment of inertia with respect to m3 equals (a + b − Xsym)², the squared distance of atom 3 from the centre of mass. -/
theorem inertia_deriv_third_mass_eq_coordinate_sq (m1 m2 m3 a b M3 Xsym : ℝ) (hm1 : 0 < m1) (hm2 : 0 < m2) (hm3 : 0 < m3) (ha : 0 < a)
    (hb : 0 < b) (eM3 : M3 = m1 + m2 + m3) (eXsym : Xsym = (m2 * a + m3 * (a + b)) / M3) :
    deriv (fun m3 ↦ (m1 * m2 * a ^ 2 + m2 * m3 * b ^ 2 + m1 * m3 * (a + b) ^ 2) / (m1 + m2 + m3)) m3 = (a + b - Xsym) ^ 2 := by
  subst eXsym eM3
  have hder : HasDerivAt (fun m3 ↦ (m1 * m2 * a ^ 2 + m2 * m3 * b ^ 2 + m1 * m3 * (a + b) ^ 2) / (m1 + m2 + m3)) _ m3 :=
    (((((hasDerivAt_id' _).const_mul m2).mul_const (b ^ 2)).const_add (m1 * m2 * a ^ 2)).fun_add (((hasDerivAt_id' _).const_mul m1).mul_const ((a + b) ^ 2))).fun_div ((hasDerivAt_id' _).const_add (m1 + m2)) (by positivity)
  rw [hder.deriv]
  field_simp
  ring

/-- Adding a finite mass d to atom 1 raises the equilibrium moment of inertia by exactly M3·d/(M3 + d) · Xsym². This is the reduced mass of the substitution times the squared distance of atom 1 from the parent's centre of mass. -/
theorem inertia_change_first_mass_step_eq_reduced_mass_mul_coordinate_sq (m1 m2 m3 a b d M3 Isym Xsym : ℝ) (hm1 : 0 < m1) (hm2 : 0 < m2) (hm3 : 0 < m3)
    (ha : 0 < a) (hb : 0 < b) (hd : 0 < d) (eM3 : M3 = m1 + m2 + m3)
    (eIsym : Isym = (m1 * m2 * a ^ 2 + m2 * m3 * b ^ 2 + m1 * m3 * (a + b) ^ 2) / M3)
    (eXsym : Xsym = (m2 * a + m3 * (a + b)) / M3) :
    ((m1 + d) * m2 * a ^ 2 + m2 * m3 * b ^ 2 + (m1 + d) * m3 * (a + b) ^ 2) / (m1 + d + m2 + m3) - Isym = (m1 + m2 + m3) * d / (m1 + m2 + m3 + d) * Xsym ^ 2 := by
  subst eXsym eIsym eM3
  field_simp
  ring

end MassDependenceOfTheEquilibriumMoment
